import Mathlib

/-!
# Effective resistance of identical rail clamps along a long supply bus

Neighbouring bus nodes are joined by a resistance rs > 0, and each node connects to an ideal return through a clamp of resistance Rs > 0. A steady current enters one node. A cell is one segment followed by its clamp; prepending a cell to a branch of resistance x gives f(x) = rs + Rs·x/(Rs + x), and y is another branch resistance.

Write ss = √(1 + 4Rs/rs); the long-bus effective resistance is Rs/ss. Zs = rs(1 + ss)/2 is the resistance of an infinite branch, and ls = (ss − 1)/(ss + 1) is the voltage ratio between successive nodes going outward.

Fourier modes of wavenumber q give the effective resistance as Rs/(2π) times the integral of 1/(1 + x·sin²(q/2)) over −π < q < π. Here, and in the last theorem, x means 4Rs/rs, and t = tan(q/2).
-/

open Real

namespace EffectiveResistanceOfIdenticalRailClamps

/-- Prepending one cell to each of two branches with positive resistances x and y multiplies the difference of their resistances by Rs²/((Rs + x)(Rs + y)). -/
theorem branch_resistance_difference_after_adding_cell (x y Rs rs : ℝ) (hx : 0 < x) (hy : 0 < y) (hRs : 0 < Rs) (hrs : 0 < rs) :
    rs + Rs * x / (Rs + x) - (rs + Rs * y / (Rs + y)) = Rs ^ 2 * (x - y) / ((Rs + x) * (Rs + y)) := by
  field_simp
  ring

/-- The voltage divider ratio (Zs − rs)/Zs of one cell of an infinite branch equals ls = (ss − 1)/(ss + 1). -/
theorem infinite_branch_voltage_divider_ratio (Rs rs ss Zs ls : ℝ) (hRs : 0 < Rs) (hrs : 0 < rs) (ess : ss = √(1 + 4 * Rs / rs))
    (eZs : Zs = rs * (1 + ss) / 2) (els : ls = (ss - 1) / (ss + 1)) :
    (Zs - rs) / Zs = ls := by
  subst els eZs ess
  field_simp
  ring

/-- For the node-to-node voltage ratio ls ≠ 1, the quotient (1 + ls)/(1 − ls) equals ss = √(1 + 4Rs/rs). -/
theorem current_sharing_factor_from_voltage_ratio (Rs rs ss ls : ℝ) (hRs : 0 < Rs) (hrs : 0 < rs) (hne : 1 - ls ≠ 0)
    (ess : ss = √(1 + 4 * Rs / rs)) (els : ls = (ss - 1) / (ss + 1)) :
    (1 + ls) / (1 - ls) = ss := by
  subst els ess
  field_simp
  ring

/-- For x > 0, the factor 2/(1 + t²), which stands for dq/dt, divided by the mode denominator 1 + x·t²/(1 + t²) equals 2/(1 + (1 + x)t²). -/
theorem mode_integrand_in_half_angle_tangent (x t : ℝ) (hx : 0 < x) (hne : 1 + x * t ^ 2 / (1 + t ^ 2) ≠ 0) (hne1 : 1 + t ^ 2 ≠ 0)
    (hne2 : 1 + (1 + x) * t ^ 2 ≠ 0) :
    2 / (1 + t ^ 2) / (1 + x * t ^ 2 / (1 + t ^ 2)) = 2 / (1 + (1 + x) * t ^ 2) := by
  field_simp
  ring

end EffectiveResistanceOfIdenticalRailClamps
